import Mathlib

/-!
# Metal uptake lost to hydroxyl condensation during a purge

In film growth from alternating water and metal pulses, each water pulse leaves the hydroxyl coverage q (number per area). During the purge of duration t that follows, hydroxyls condense in pairs, 2 OH → O + H₂O, with k c² events per area and time at coverage c; the water does not readsorb. In the metal pulse, MLₙ with n ligands per metal atom adsorbs until the ligand coverage reaches the fixed value L, and each remaining hydroxyl releases one HL. The metal uptake per area is then (L + c)/n. The dimensionless purge time is x = 2kqt, and x/(1 + x) is the fraction of hydroxyls lost. For the temperature dependence, k = k_∞ exp(−u) with constant k_∞ and u = E/(k_B T), where E is the activation energy and T the temperature; w = 2k_∞qt.
-/

open Real

namespace MetalUptakeLostToHydroxylCondensation

/-- The hydroxyl coverage c = q/(1 + 2kqt) satisfies the rate law dc/dt = −2kc² of pairwise condensation. -/
theorem hydroxyl_coverage_satisfies_rate_law (k t q : ℝ) (hk : 0 < k) (ht : 0 < t) (hq : 0 < q) :
    deriv (fun t ↦ q / (1 + 2 * k * q * t)) t = (-2) * k * (q / (1 + 2 * k * q * t)) ^ 2 := by
  have hder : HasDerivAt (fun t ↦ q / (1 + 2 * k * q * t)) _ t :=
    (hasDerivAt_const _ q).fun_div (((hasDerivAt_id' _).const_mul (2 * k * q)).const_add 1) (by positivity)
  rw [hder.deriv]
  field_simp
  ring

/-- The metal uptake lost through condensation, divided by the uptake without condensation, is the fraction of hydroxyls lost, 2kqt/(1 + 2kqt), divided by 1 + L/q. -/
theorem relative_uptake_loss_eq (k t n q L : ℝ) (hk : 0 < k) (ht : 0 < t) (hn : 0 < n) (hq : 0 < q) (hL : 0 < L) :
    ((L + q) / n - (L + q / (1 + 2 * k * q * t)) / n) / ((L + q) / n) = 2 * k * q * t / (1 + 2 * k * q * t) / (1 + L / q) := by
  field_simp
  ring

/-- The short-purge approximation x(1 − x) to the fraction of hydroxyls lost is 1 − x² times the exact fraction x/(1 + x). -/
theorem short_purge_approximation_ratio (x : ℝ) (hx : 0 < x) :
    x * (1 - x) / (x / (1 + x)) = 1 - x ^ 2 := by
  field_simp
  ring

/-- The long-purge approximation 1 − 1/x to the fraction of hydroxyls lost is 1 − 1/x² times the exact fraction x/(1 + x). -/
theorem long_purge_approximation_ratio (x : ℝ) (hx : 0 < x) :
    (1 - 1 / x) / (x / (1 + x)) = 1 - 1 / x ^ 2 := by
  field_simp
  ring

/-- The local exponent of the uptake loss in the initial hydroxyl coverage q, its logarithmic derivative at fixed k, t and n, is (2 + 2kqt)/(1 + 2kqt). -/
theorem local_exponent_of_loss_in_initial_coverage (k t n q : ℝ) (hk : 0 < k) (ht : 0 < t) (hn : 0 < n) (hq : 0 < q) :
    q * deriv (fun q ↦ log (2 * k * q ^ 2 * t / (1 + 2 * k * q * t) / n)) q = (2 + 2 * k * q * t) / (1 + 2 * k * q * t) := by
  have hder : HasDerivAt (fun q ↦ log (2 * k * q ^ 2 * t / (1 + 2 * k * q * t) / n)) _ q :=
    ((((((hasDerivAt_id' _).fun_pow 2).const_mul (2 * k)).mul_const t).fun_div ((((hasDerivAt_id' _).const_mul (2 * k)).mul_const t).const_add 1) (by positivity)).div_const n).log (by positivity)
  rw [hder.deriv]
  field_simp
  ring

/-- The derivative of the fraction of hydroxyls lost with respect to the reduced inverse temperature u, taken at u = 0 with w fixed, is −w/(1 + w)². -/
theorem deriv_lost_fraction_at_zero_inverse_temperature (w : ℝ) (hw : 0 < w) :
    deriv (fun u ↦ w * exp (-u) / (1 + w * exp (-u))) 0 = (-w) / (1 + w) ^ 2 := by
  have hder : HasDerivAt (fun u ↦ w * exp (-u) / (1 + w * exp (-u))) _ 0 :=
    ((hasDerivAt_id' _).fun_neg.exp.const_mul w).fun_div (((hasDerivAt_id' _).fun_neg.exp.const_mul w).const_add 1) (by positivity)
  rw [hder.deriv]
  simp
  ring

end MetalUptakeLostToHydroxylCondensation
